import Mathlib

/-!
# Decay of a temperature mode with delayed heat flux

Heat flows along a periodic nanowire with insulated sides, constant volumetric heat capacity cv and constant conductivity. The heat flux relaxes with a single time tr: the flux plus tr times its time derivative equals minus the conductivity times the temperature gradient.

At position x and time t, a decaying mode has the temperature deviation sin(q·x)·exp(−s·t), in units of its initial amplitude, with wavenumber q and decay rate s. Its heat flux is flux = −(cv·s/q)·cos(q·x)·exp(−s·t), and kmode = cv·s·(1 − tr·s)/q² is the conductivity expressed through the decay rate.

In the last theorem, t is time in units of τ, the decay time the longest mode would have without flux delay, and w = tr/τ. The two decay rates of this mode, in units of 1/τ, are (1 ± √(1 − 4w))/(2w).
-/

open Real

namespace DecayOfATemperatureModeWith

/-- The temperature deviation and heat flux of the decaying mode satisfy energy conservation: the heat capacity times the time derivative of the temperature equals minus the spatial derivative of the flux. -/
theorem decaying_mode_conserves_energy (x t s q cv : ℝ) (hx : 0 < x) (ht : 0 < t) (hs : 0 < s) (hq : 0 < q) (hcv : 0 < cv) :
    cv * deriv (fun t ↦ sin (q * x) * exp ((-s) * t)) t = -deriv (fun x ↦ (-(cv * s / q)) * cos (q * x) * exp ((-s) * t)) x := by
  have hder1 : HasDerivAt (fun t ↦ sin (q * x) * exp ((-s) * t)) _ t :=
    ((hasDerivAt_id' _).const_mul (-s)).exp.const_mul (sin (q * x))
  have hder2 : HasDerivAt (fun x ↦ (-(cv * s / q)) * cos (q * x) * exp ((-s) * t)) _ x :=
    (((hasDerivAt_id' _).const_mul q).cos.const_mul (-(cv * s / q))).mul_const (exp ((-s) * t))
  rw [hder1.deriv, hder2.deriv]
  field_simp

/-- The decaying mode satisfies the flux relaxation law with relaxation time tr and conductivity kmode = cv·s·(1 − tr·s)/q². -/
theorem decaying_mode_satisfies_flux_relaxation_law (x t s q cv tr flux kmode : ℝ) (hx : 0 < x) (ht : 0 < t) (hs : 0 < s) (hq : 0 < q)
    (hcv : 0 < cv) (htr : 0 < tr)
    (eflux : flux = (-(cv * s / q)) * cos (q * x) * exp ((-s) * t))
    (ekmode : kmode = cv * s * (1 - tr * s) / q ^ 2) :
    flux + tr * deriv (fun t ↦ (-(cv * s / q)) * cos (q * x) * exp ((-s) * t)) t = (-kmode) * deriv (fun x ↦ sin (q * x) * exp ((-s) * t)) x := by
  subst ekmode eflux
  have hder1 : HasDerivAt (fun t ↦ (-(cv * s / q)) * cos (q * x) * exp ((-s) * t)) _ t :=
    ((hasDerivAt_id' _).const_mul (-s)).exp.const_mul ((-(cv * s / q)) * cos (q * x))
  have hder2 : HasDerivAt (fun x ↦ sin (q * x) * exp ((-s) * t)) _ x :=
    ((hasDerivAt_id' _).const_mul q).sin.mul_const (exp ((-s) * t))
  rw [hder1.deriv, hder2.deriv]
  field_simp
  ring

/-- When the two decay rates differ, the amplitude factor of the longest mode, built from both exponentials, has zero time derivative at t = 0. This is written as the derivative plus 1 being equal to 1. -/
theorem two_rate_amplitude_has_zero_initial_slope (w : ℝ) (hw : 0 < w)
    (hne : (1 + √(1 - 4 * w)) / (2 * w) - (1 - √(1 - 4 * w)) / (2 * w) ≠ 0) :
    deriv (fun t ↦ ((1 + √(1 - 4 * w)) / (2 * w) * exp ((-((1 - √(1 - 4 * w)) / (2 * w))) * t) - (1 - √(1 - 4 * w)) / (2 * w) * exp ((-((1 + √(1 - 4 * w)) / (2 * w))) * t)) / ((1 + √(1 - 4 * w)) / (2 * w) - (1 - √(1 - 4 * w)) / (2 * w))) 0 + 1 = 1 := by
  have hder : HasDerivAt (fun t ↦ ((1 + √(1 - 4 * w)) / (2 * w) * exp ((-((1 - √(1 - 4 * w)) / (2 * w))) * t) - (1 - √(1 - 4 * w)) / (2 * w) * exp ((-((1 + √(1 - 4 * w)) / (2 * w))) * t)) / ((1 + √(1 - 4 * w)) / (2 * w) - (1 - √(1 - 4 * w)) / (2 * w))) _ 0 :=
    ((((hasDerivAt_id' _).const_mul (-((1 - √(1 - 4 * w)) / (2 * w)))).exp.const_mul ((1 + √(1 - 4 * w)) / (2 * w))).fun_sub (((hasDerivAt_id' _).const_mul (-((1 + √(1 - 4 * w)) / (2 * w)))).exp.const_mul ((1 - √(1 - 4 * w)) / (2 * w)))).div_const ((1 + √(1 - 4 * w)) / (2 * w) - (1 - √(1 - 4 * w)) / (2 * w))
  rw [hder.deriv]
  ring

end DecayOfATemperatureModeWith
